import Mathlib

/-!
# Carrier Relaxation in n-Type Silicon and Amplification Factors of Explicit Integration

In uniform n-type silicon, small deviations ne and pe of the electron and hole densities relax at each point. The equilibrium hole density is set to zero, and applied field and diffusion are left out. Here a is the inverse dielectric relaxation time, b the inverse hole lifetime, t the time, P0 the initial value of pe and s0 that of pe − ne.

Explicit schemes with constant step h are applied to a single mode, dc/dt = λc. The amplification factor is the ratio of new to old c in one step. For the classical fourth-order Runge–Kutta scheme (RK4), z = hλ, and x = −z for negative λ; q1 to q4 are h times the stage rates, divided by the old c. For explicit Euler with a complex eigenvalue, λ = −a + ib, with a and b now its decay rate and angular frequency, and w0 is a particular step h.
-/

open Real

namespace CarrierRelaxationInNTypeSilicon

/-- The electron deviation, written as a difference of two decaying exponentials, satisfies its rate equation with dielectric relaxation and recombination. -/
theorem electron_deviation_satisfies_rate_equation (a b t P0 s0 ne pe : ℝ) (ha : 0 < a) (hb : 0 < b) (ht : 0 < t) (hP0 : 0 < P0)
    (hs0 : 0 < s0) (ene : ne = P0 * exp ((-b) * t) - s0 * exp ((-a) * t))
    (epe : pe = P0 * exp ((-b) * t)) :
    deriv (fun t ↦ P0 * exp ((-b) * t) - s0 * exp ((-a) * t)) t = a * (pe - ne) - b * pe := by
  subst epe ene
  have hder : HasDerivAt (fun t ↦ P0 * exp ((-b) * t) - s0 * exp ((-a) * t)) _ t :=
    (((hasDerivAt_id' _).const_mul (-b)).exp.const_mul P0).fun_sub (((hasDerivAt_id' _).const_mul (-a)).exp.const_mul s0)
  rw [hder.deriv]
  ring

/-- The four RK4 stages, weighted 1, 2, 2, 1, give the amplification factor 1 + z + z²/2 + z³/6 + z⁴/24. -/
theorem rk4_amplification_factor_from_stages (z q1 q2 q3 q4 : ℝ) (eq1 : q1 = z) (eq2 : q2 = z * (1 + q1 / 2))
    (eq3 : q3 = z * (1 + q2 / 2)) (eq4 : q4 = z * (1 + q3)) :
    1 + (q1 + 2 * q2 + 2 * q3 + q4) / 6 = 1 + z + z ^ 2 / 2 + z ^ 3 / 6 + z ^ 4 / 24 := by
  subst eq4 eq3 eq2 eq1
  ring

/-- For a real negative eigenvalue, 24 times the RK4 amplification factor equals a square plus eight times another square plus 6. -/
theorem rk4_factor_as_sum_of_squares (x : ℝ) (hx : 0 < x) :
    24 * (1 - x + x ^ 2 / 2 - x ^ 3 / 6 + x ^ 4 / 24) = (x ^ 2 - 2 * x) ^ 2 + 8 * (x - 3 / 2) ^ 2 + 6 := by
  ring

/-- For a real negative eigenvalue, the RK4 amplification factor minus 1 equals x/24 times a cubic polynomial in x. -/
theorem rk4_factor_minus_one_factorization (x : ℝ) (hx : 0 < x) :
    1 - x + x ^ 2 / 2 - x ^ 3 / 6 + x ^ 4 / 24 - 1 = x * (x ^ 3 - 4 * x ^ 2 + 12 * x - 24) / 24 := by
  ring

/-- For the complex eigenvalue −a + ib, the explicit Euler amplification factor has squared modulus 1 when the step is 2a/(a² + b²). -/
theorem euler_factor_has_unit_modulus_at_step_w0 (a b w0 : ℝ) (ha : 0 < a) (hb : 0 < b) (ew0 : w0 = 2 * a / (a ^ 2 + b ^ 2)) :
    (1 - a * w0) ^ 2 + (b * w0) ^ 2 = 1 := by
  subst ew0
  field_simp
  ring

end CarrierRelaxationInNTypeSilicon
